import Mathlib

/-!
# Lower edge of the chalcogen-pressure window of a dichalcogenide MX₂

A fixed amount of a nonvolatile metal M exchanges a chalcogen X with an ideal gas at temperature T. The dimer X₂ has partial pressure p, and x = ln(p/p°) with p° = 1 bar. The solids are pure, stoichiometric phases with pressure-independent Gibbs energies. The dichalcogenide MX₂ competes with a compound MX_y, where y is the number of X atoms per M atom.

The symbols g and gy are the Gibbs energies of formation of MX₂ and MX_y, per mole of M, from the metal and X₂ gas at p°. The stable solid minimizes the potential Ω, which is g − RTx for MX₂ and gy − y·RTx/2 for MX_y. The symbol e1 is the energy, per mole of M, by which MX_y lies below a mixture of M and MX₂ of the same composition: gy = y·g/2 − e1.
-/

open Real

namespace LowerEdgeOfTheChalcogenPressure

/-- For y > 0 and y ≠ 2, the potentials Ω of MX₂ and MX_y are equal at RTx = 2(g − gy)/(2 − y). -/
theorem potentials_equal_at_phase_boundary (g gy y : ℝ) (hy : 0 < y) (hne : 2 - y ≠ 0) :
    g - 2 * (g - gy) / (2 - y) = gy - y * (2 * (g - gy) / (2 - y)) / 2 := by
  field_simp
  ring

/-- For y > 0, y ≠ 2 and gy = y·g/2 − e1, the boundary value RTx = 2(g − gy)/(2 − y) between MX₂ and MX_y equals g + 2·e1/(2 − y). -/
theorem phase_boundary_shift_by_competing_compound (g e1 y : ℝ) (hy : 0 < y) (hne : 2 - y ≠ 0) :
    2 * (g - (y * g / 2 - e1)) / (2 - y) = g + 2 * e1 / (2 - y) := by
  field_simp
  ring

end LowerEdgeOfTheChalcogenPressure
